import Mathlib

/-!
# Ion slowing with electronic energy loss proportional to √E

An ion moves through a solid and loses energy only by electronic stopping, dE/dx = −k·√E, with a constant coefficient k > 0. Here A is the energy at the start of the path and x is the path length travelled. Until the ion stops at x = 2·√A/k, its energy is E = (√A − k·x/2)², where √A − k·x/2 = √E. The dimensionless number w = k·x/(2·√A) is the path length divided by the stopping distance 2·√A/k. For w < 1, the remaining energy fraction E/A is (1 − w)². At fixed A and x, w is proportional to k, so a derivative with respect to ln w is also the derivative with respect to ln k.
-/

open Real

namespace IonSlowingWithElectronicEnergyLoss

/-- For positive A, k and x, the derivative of (√A − k·x/2)² with respect to the path length x is −k·(√A − k·x/2). -/
theorem path_derivative_of_closed_form (A k x : ℝ) (hA : 0 < A) (hk : 0 < k) (hx : 0 < x) :
    deriv (fun x ↦ (√A - k * x / 2) ^ 2) x = (-k) * (√A - k * x / 2) := by
  have hder : HasDerivAt (fun x ↦ (√A - k * x / 2) ^ 2) _ x :=
    ((((hasDerivAt_id' _).const_mul k).div_const 2).const_sub (√A)).fun_pow 2
  rw [hder.deriv]
  ring

/-- For positive w other than 1, the derivative of the logarithm of (1 − w)² with respect to ln w, written as w times the derivative with respect to w, is −2·w/(1 − w). -/
theorem deriv_wrt_log_w_of_log_one_sub_w_sq (w : ℝ) (hw : 0 < w) (hne : 1 - w ≠ 0) :
    w * deriv (fun w ↦ log ((1 - w) ^ 2)) w = (-2) * w / (1 - w) := by
  have hder : HasDerivAt (fun w ↦ log ((1 - w) ^ 2)) _ w :=
    (((hasDerivAt_id' _).const_sub 1).fun_pow 2).log (by positivity)
  rw [hder.deriv]
  field_simp
  ring

end IonSlowingWithElectronicEnergyLoss
